import Mathlib

/-!
# Wobbling in a cone: the area of the fluorescence anisotropy decay by two routes

A dye's parallel absorption and emission dipoles diffuse (coefficient D) inside a reflecting cone of half-angle θc; cone axes are static and isotropic. The theorems take x=cos θc>0. With z=cos θ (θ: dipole–axis angle) and ⟨·⟩ the uniform cone average: P2z=P₂(z)=(3z²−1)/2, Sx=⟨P₂⟩, qq=⟨z²⟩, av1=⟨z²(1−z²)⟩, av2=⟨z(1−z)⟩, av3=⟨(1−z²)²⟩, av4=⟨(1−z)²⟩, av5=⟨(1−z)/(1+z)⟩, Lam=ln((1+x)/2)+(1−x)/2.

The area Jx, with logarithmic part Jlog and polynomial part Jpol, is D times the time integral of the normalised anisotropy's excess over its plateau Sx². Jm0, Jm1, Jm2 are its weighted azimuthal contributions m=0,1,2.

G is the reflecting, zero-mean Green function of −∇² on the cone's spherical cap. G0x is its azimuthal mean with both points on the rim, and rimx is the double rim integral of G·∂θ∂θ′P₂(u·u′), for dipole directions u, u′. Closed forms of averages and integrals enter as hypotheses.
-/

open Real

namespace WobblingInAConeTheArea

/-- The slope z/2 − Sx/(1+z) of the time-integrated m = 0 component, with Sx = x(1+x)/2, vanishes at the rim z = x. This is written as 1 plus the slope being equal to 1. -/
theorem axial_mode_slope_vanishes_at_rim (x : ℝ) (hx : 0 < x) :
    1 + (x / 2 - x * (1 + x) / 2 / (1 + x)) = 1 := by
  field_simp
  ring

/-- With the given closed forms of the cone averages, the m = 0 contribution av1/4 − Sx·av2 + Sx²·av5 equals −2Sx²·Lam/(1−x) + (1−x)(2−x−9x²−7x³)/60. -/
theorem area_contribution_m0_from_cone_averages (x Lam Sx Jm0 av1 av2 av5 : ℝ) (hx : 0 < x) (hne : 1 - x ≠ 0)
    (eLam : Lam = log ((1 + x) / 2) + (1 - x) / 2) (eSx : Sx = x * (1 + x) / 2)
    (eJm0 : Jm0 = (-2) * Sx ^ 2 * Lam / (1 - x) + (1 - x) * (2 - x - 9 * x ^ 2 - 7 * x ^ 3) / 60)
    (eav1 : av1 = (1 - x) * (2 + 4 * x + 6 * x ^ 2 + 3 * x ^ 3) / 15)
    (eav2 : av2 = (1 - x) * (1 + 2 * x) / 6) (eav5 : av5 = (-2) * Lam / (1 - x)) :
    av1 / 4 - Sx * av2 + Sx ^ 2 * av5 = Jm0 := by
  subst eav5 eav2 eav1 eJm0 eSx eLam
  ring

/-- With the given closed forms of the cone averages, the m = 1 contribution [av1 − (1+x)(2x²−1)·av2]/2 equals (1−x)²(9+32x+44x²+20x³)/60. -/
theorem area_contribution_m1_from_cone_averages (x Jm1 av1 av2 : ℝ) (hx : 0 < x)
    (eJm1 : Jm1 = (1 - x) ^ 2 * (9 + 32 * x + 44 * x ^ 2 + 20 * x ^ 3) / 60)
    (eav1 : av1 = (1 - x) * (2 + 4 * x + 6 * x ^ 2 + 3 * x ^ 3) / 15)
    (eav2 : av2 = (1 - x) * (1 + 2 * x) / 6) :
    (av1 - (1 + x) * (2 * x ^ 2 - 1) * av2) / 2 = Jm1 := by
  subst eav2 eav1 eJm1
  ring

/-- With the given closed forms of the cone averages, the m = 2 contribution [av3 − x(1+x)²·av4]/8 equals (1−x)³(8+12x+5x²)/120. -/
theorem area_contribution_m2_from_cone_averages (x Jm2 av3 av4 : ℝ) (hx : 0 < x)
    (eJm2 : Jm2 = (1 - x) ^ 3 * (8 + 12 * x + 5 * x ^ 2) / 120)
    (eav3 : av3 = (1 - x) ^ 2 * (8 + 9 * x + 3 * x ^ 2) / 15) (eav4 : av4 = (1 - x) ^ 2 / 3) :
    (av3 - x * (1 + x) ^ 2 * av4) / 8 = Jm2 := by
  subst eav4 eav3 eJm2
  ring

/-- The closed forms of the three azimuthal contributions add up to the area Jx = x²(1+x)²·Lam/(2(x−1)) + (1−x)(6+8x−x²−12x³−7x⁴)/24. -/
theorem azimuthal_contributions_sum_to_area (x Lam Sx Jm0 Jm1 Jm2 Jlog Jpol Jx : ℝ) (hx : 0 < x) (hne : 1 - x ≠ 0)
    (hne1 : 2 * (x - 1) ≠ 0) (eLam : Lam = log ((1 + x) / 2) + (1 - x) / 2)
    (eSx : Sx = x * (1 + x) / 2)
    (eJm0 : Jm0 = (-2) * Sx ^ 2 * Lam / (1 - x) + (1 - x) * (2 - x - 9 * x ^ 2 - 7 * x ^ 3) / 60)
    (eJm1 : Jm1 = (1 - x) ^ 2 * (9 + 32 * x + 44 * x ^ 2 + 20 * x ^ 3) / 60)
    (eJm2 : Jm2 = (1 - x) ^ 3 * (8 + 12 * x + 5 * x ^ 2) / 120)
    (eJlog : Jlog = x ^ 2 * (1 + x) ^ 2 * Lam / (2 * (x - 1)))
    (eJpol : Jpol = (1 - x) * (6 + 8 * x - x ^ 2 - 12 * x ^ 3 - 7 * x ^ 4) / 24)
    (eJx : Jx = Jlog + Jpol) :
    Jm0 + Jm1 + Jm2 = Jx := by
  subst eJx eJpol eJlog eJm2 eJm1 eJm0 eSx eLam
  grind

/-- For the diagonal second-moment tensor M with entries (1−qq)/2, (1−qq)/2, qq and a unit vector u with axial component z > 0, the expression (3/2)u·Mu − 1/2, written out in z, equals Sx·P₂(z). -/
theorem second_moment_form_eq_order_parameter_mul_p2 (x z P2z Sx qq : ℝ) (hx : 0 < x) (hz : 0 < z) (eP2z : P2z = (3 * z ^ 2 - 1) / 2)
    (eSx : Sx = x * (1 + x) / 2) (eqq : qq = (1 + x + x ^ 2) / 3) :
    3 / 2 * ((1 - qq) / 2 * (1 - z ^ 2) + qq * z ^ 2) - 1 / 2 = Sx * P2z := by
  subst eqq eSx eP2z
  ring

/-- The term 2π·3Sx·x(1−x²)/(36A), with cap area A = 2π(1−x), equals Sx²/6, one sixth of the plateau. It is the term subtracted in the Green function route for the cone mean of ∂θ′P₂(u·u′) with u′ on the rim. -/
theorem rim_mean_term_eq_sixth_of_plateau (x Sx : ℝ) (hx : 0 < x) (hne : 36 * 2 * π * (1 - x) ≠ 0) (eSx : Sx = x * (1 + x) / 2) :
    2 * π * 3 * Sx * x * (1 - x ^ 2) / (36 * 2 * π * (1 - x)) = Sx ^ 2 / 6 := by
  subst eSx
  grind

/-- With the given closed forms of G0x and rimx, the Green function expression (1−2Sx²)/6 + rimx/(72π(1−x)) equals Jx = Jlog + Jpol, the same closed form as the sum of the azimuthal contributions. -/
theorem rim_route_gives_same_area (x Lam Jlog Jpol Jx Sx G0x rimx : ℝ) (hx : 0 < x) (hne : 2 * (x - 1) ≠ 0)
    (hne1 : π * (1 - x) ^ 2 ≠ 0) (hne2 : 72 * π * (1 - x) ≠ 0)
    (eLam : Lam = log ((1 + x) / 2) + (1 - x) / 2)
    (eJlog : Jlog = x ^ 2 * (1 + x) ^ 2 * Lam / (2 * (x - 1)))
    (eJpol : Jpol = (1 - x) * (6 + 8 * x - x ^ 2 - 12 * x ^ 3 - 7 * x ^ 4) / 24)
    (eJx : Jx = Jlog + Jpol) (eSx : Sx = x * (1 + x) / 2)
    (eG0x : G0x = (-Lam) / (π * (1 - x) ^ 2))
    (erimx : rimx = 2 * π * (1 - x ^ 2) * (18 * π * G0x * (1 - x ^ 2) * x ^ 2 + 3 * (2 * x ^ 2 - 1) ^ 2 + 3 / 2 * (1 - x ^ 2) * x ^ 2)) :
    (1 - 2 * Sx ^ 2) / 6 + rimx / (72 * π * (1 - x)) = Jx := by
  subst erimx eG0x eSx eJx eJpol eJlog eLam
  grind

/-- The two polynomial terms of the Green function route, (1−2Sx²)/6 and (1+x)(2−7x²+7x⁴)/24, add up to the polynomial part Jpol of the area. -/
theorem rim_route_polynomial_terms_sum_to_polynomial_part (x Jpol Sx : ℝ) (hx : 0 < x)
    (eJpol : Jpol = (1 - x) * (6 + 8 * x - x ^ 2 - 12 * x ^ 3 - 7 * x ^ 4) / 24)
    (eSx : Sx = x * (1 + x) / 2) :
    (1 - 2 * Sx ^ 2) / 6 + (1 + x) * (2 - 7 * x ^ 2 + 7 * x ^ 4) / 24 = Jpol := by
  subst eSx eJpol
  ring

end WobblingInAConeTheArea
